import Mathlib

/-!
# Plane-strain Hooke's law and crack growth at the Griffith strength

An infinite, isotropic, linearly elastic plate contains a straight through crack with traction-free faces, under constant remote tension perpendicular to the crack.

In the first theorem, sx and sy are the in-plane normal stresses σ_xx and σ_yy, Em is Young's modulus E, and nu is Poisson's ratio ν. Plane strain means ε_zz = 0, so that σ_zz = ν(σ_xx + σ_yy).

In the second, a is half the crack length, w the increase of this half-length, and gam the surface energy γ per unit area of one face. Ep is the modulus E′, equal to E in plane stress and E/(1 − ν²) in plane strain. sf2 is the square of the Griffith strength, 2E′γ/(πa). The total energy per unit plate thickness, relative to the uncracked plate, is taken as 4aγ − πσ²a²/E′ at remote stress σ.
-/

open Real

namespace PlaneStrainHookeSLawAnd

/-- With the plane-strain value of σ_zz inserted, Hooke's law for the strain ε_xx takes its plane-stress form, with E replaced by E/(1 − ν²) and ν by ν/(1 − ν). -/
theorem plane_strain_hooke_has_plane_stress_form (nu sx sy Em : ℝ) (hnu : 0 < nu) (hsx : 0 < sx) (hsy : 0 < sy) (hEm : 0 < Em)
    (hne : 1 - nu ≠ 0) :
    (sx - nu * (sy + nu * (sx + sy))) / Em = (1 - nu ^ 2) / Em * (sx - nu / (1 - nu) * sy) := by
  field_simp
  ring

/-- When the half-length grows from a to a + w with the remote stress fixed at the Griffith strength for a, the total energy per unit thickness changes by −2γw²/a. -/
theorem energy_change_for_growth_at_griffith_strength (a Ep gam w sf2 : ℝ) (ha : 0 < a) (hEp : 0 < Ep) (hgam : 0 < gam) (hw : 0 < w)
    (esf2 : sf2 = 2 * Ep * gam / (π * a)) :
    4 * w * gam - π * sf2 * ((a + w) ^ 2 - a ^ 2) / Ep = (-2) * gam * w ^ 2 / a := by
  subst esf2
  field_simp
  ring

end PlaneStrainHookeSLawAnd
